import Mathlib

/-!
# Centre recess of an etched-back film in a cavity with rounded edges

In a two-dimensional cross-section, a cavity with parallel walls opens into a flat outer face. A conformal film of thickness Ts fills the cavity, and an isotropic etch then removes exactly the depth Ts, attacking the film alone. Both edges of the opening are rounded with radius q, and the cavity is deeper than both q and the recess left by the etch.

w is the distance between the cavity walls, and s is the film thickness in excess of half that distance, so Ts = w/2 + s. Rq is the recess of the film on the centreline, measured from the outer face into the cavity. The geometry of the rounded edges gives Rq = Ts + q − √((Ts + q)² − (w/2 + q)²), which is taken as the starting point.
-/

open Real

namespace CentreRecessOfAnEtchedBack

/-- The centre recess for rounded edges can be written with the difference of squares under the root factorised, as Ts + q − √((Ts − w/2)(Ts + w/2 + 2q)). -/
theorem rounded_edge_recess_eq_factorised_form (w s q Ts Rq : ℝ) (hw : 0 < w) (hs : 0 < s) (hq : 0 < q) (eTs : Ts = w / 2 + s)
    (eRq : Rq = Ts + q - √((Ts + q) ^ 2 - (w / 2 + q) ^ 2)) :
    Rq = Ts + q - √((Ts - w / 2) * (Ts + w / 2 + 2 * q)) := by
  subst eRq eTs
  ring

/-- With the edge radius set to zero, the rounded-edge expression for the centre recess equals the sharp-edge recess Ts − √(Ts² − w²/4). -/
theorem rounded_edge_recess_at_zero_radius_eq_sharp_edge_recess (w s Ts : ℝ) (hw : 0 < w) (hs : 0 < s) (eTs : Ts = w / 2 + s) :
    w / 2 + s + 0 - √((w / 2 + s + 0) ^ 2 - (w / 2 + 0) ^ 2) = Ts - √(Ts ^ 2 - w ^ 2 / 4) := by
  subst eTs
  ring

end CentreRecessOfAnEtchedBack
